import Mathlib

/-!
# Logical effort of CMOS gates and the delay of a gate chain

A conducting transistor of relative width w is a linear resistor, r/w for nMOS and 2r/w for pMOS, with gate capacitance proportional to w. The reference inverter has nMOS width 1 and pMOS width 2. Logical effort is a gate's resistance times its capacitance per input, divided by the same product for this inverter. A gate has n inputs, and a is the common factor scaling its widths from a template whose resistance is r.

In a chain of Ns stages with equal stage efforts, Ns is treated as continuous. Lf is the natural logarithm of the path effort, the product of all stage efforts. pp is the parasitic delay of an inverter, in units of the reference inverter's resistance times its input capacitance times ln 2. Delays are in the same unit, without the part independent of Ns. x is a stage effort; the best one satisfies x(ln x − 1) = pp.
-/

open Real

namespace LogicalEffortOfCmosGatesAnd

/-- An n-input NAND with nMOS width a·n and pMOS width 2a has logical effort (n + 2)/3, whatever the scale factor a. -/
theorem nand_logical_effort_independent_of_scale (a n : ℝ) (ha : 0 < a) (hn : 0 < n) :
    n / (a * n) * (a * n + 2 * a) / 3 = (n + 2) / 3 := by
  field_simp

/-- An n-input NOR with pMOS width 2a·n and nMOS width a has logical effort (2n + 1)/3, whatever the scale factor a. -/
theorem nor_logical_effort_independent_of_scale (a n : ℝ) (ha : 0 < a) (hn : 0 < n) :
    2 * n / (2 * a * n) * (a + 2 * a * n) / 3 = (2 * n + 1) / 3 := by
  field_simp
  ring

/-- The derivative of the path delay with respect to the number of stages is the stage effort exp(Lf/Ns) times (1 − Lf/Ns), plus the parasitic delay of an inverter. -/
theorem deriv_path_delay_wrt_stage_number (Ns Lf pp : ℝ) (hNs : 0 < Ns) (hLf : 0 < Lf) (hpp : 0 < pp) :
    deriv (fun Ns ↦ Ns * exp (Lf / Ns) + Ns * pp) Ns = exp (Lf / Ns) * (1 - Lf / Ns) + pp := by
  have hder : HasDerivAt (fun Ns ↦ Ns * exp (Lf / Ns) + Ns * pp) _ Ns :=
    ((hasDerivAt_id' _).fun_mul ((hasDerivAt_const _ Lf).fun_div (hasDerivAt_id' _) (by positivity)).exp).fun_add ((hasDerivAt_id' _).mul_const pp)
  rw [hder.deriv]
  field_simp
  ring

/-- The left side x(ln x − 1) of the condition for the best stage effort has derivative ln x with respect to the stage effort x. -/
theorem deriv_stage_effort_condition_lhs (x : ℝ) (hx : 0 < x) :
    deriv (fun x ↦ x * (log x - 1)) x = log x := by
  have hder : HasDerivAt (fun x ↦ x * (log x - 1)) _ x :=
    (hasDerivAt_id' _).fun_mul (((hasDerivAt_id' _).log (by positivity)).sub_const 1)
  rw [hder.deriv]
  field_simp
  ring

/-- The ratio of the logical efforts of an n-input NOR and an n-input NAND, (2n + 1)/(n + 2), equals 2 − 3/(n + 2). -/
theorem nor_nand_logical_effort_ratio (n : ℝ) (hn : 0 < n) :
    (2 * n + 1) / (n + 2) = 2 - 3 / (n + 2) := by
  field_simp
  ring

end LogicalEffortOfCmosGatesAnd
